import Mathlib

/-!
# Gate feedforward and channel-end conductance of a PMOS pass transistor

A PMOS pass transistor in a linear regulator has its source at the supply voltage vi, its drain at the output voltage vo and its gate at vg, all measured from ground. Its threshold magnitude is vt and its gain factor is be. With both channel ends in strong inversion, the current from source to drain is Isq = be·((vi − vg − vt)² − (vo − vg − vt)²)/2.

A smooth model that also covers weak inversion writes the current as a source term minus a drain term, each proportional to ln²(1 + eˣ). Here x is the voltage of that end minus vg and vt, divided by twice the thermal voltage k_BT/q. The symbols Lx = ln(1 + eˣ) and sg = 1/(1 + e⁻ˣ) belong to one end, and the conductance of that end is proportional to Lx·sg.
-/

open Real

namespace GateFeedforwardAndChannelEndConductance

/-- In strong inversion, the gate voltage change per unit supply voltage change that keeps the current constant to first order, at fixed output voltage, is 1/2 + Isq/(be·(vi − vo)²). -/
theorem feedforward_null_in_strong_inversion (be vi vo vg vt Isq : ℝ) (hbe : 0 < be) (hvi : 0 < vi) (hvo : 0 < vo) (hvg : 0 < vg)
    (hvt : 0 < vt)
    (hne : deriv (fun vg ↦ be * ((vi - vg - vt) ^ 2 - (vo - vg - vt) ^ 2) / 2) vg ≠ 0)
    (hne1 : be * (vi - vo) ^ 2 ≠ 0)
    (eIsq : Isq = be * ((vi - vg - vt) ^ 2 - (vo - vg - vt) ^ 2) / 2) :
    (-deriv (fun vi ↦ be * ((vi - vg - vt) ^ 2 - (vo - vg - vt) ^ 2) / 2) vi) / deriv (fun vg ↦ be * ((vi - vg - vt) ^ 2 - (vo - vg - vt) ^ 2) / 2) vg = 1 / 2 + Isq / (be * (vi - vo) ^ 2) := by
  subst eIsq
  have hder1 : HasDerivAt (fun vi ↦ be * ((vi - vg - vt) ^ 2 - (vo - vg - vt) ^ 2) / 2) _ vi :=
    ((((((hasDerivAt_id' _).sub_const vg).sub_const vt).fun_pow 2).sub_const ((vo - vg - vt) ^ 2)).const_mul be).div_const 2
  have hder2 : HasDerivAt (fun vg ↦ be * ((vi - vg - vt) ^ 2 - (vo - vg - vt) ^ 2) / 2) _ vg :=
    ((((((hasDerivAt_id' _).const_sub vi).sub_const vt).fun_pow 2).fun_sub ((((hasDerivAt_id' _).const_sub vo).sub_const vt).fun_pow 2)).const_mul be).div_const 2
  rw [hder1.deriv, hder2.deriv]
  grind

/-- The logarithm of the normalized end conductance Lx·sg has the derivative sg/Lx + 1 − sg with respect to the normalized voltage x. -/
theorem log_slope_of_end_conductance (x Lx sg : ℝ) (hne : Lx ≠ 0) (eLx : Lx = log (1 + exp x)) (esg : sg = 1 / (1 + exp (-x))) :
    deriv (fun x ↦ log (log (1 + exp x) * (1 / (1 + exp (-x))))) x = sg / Lx + 1 - sg := by
  subst esg eLx
  have hder : HasDerivAt (fun x ↦ log (log (1 + exp x) * (1 / (1 + exp (-x))))) _ x :=
    ((((hasDerivAt_id' _).exp.const_add 1).log (by positivity)).fun_mul ((hasDerivAt_const _ 1).fun_div ((hasDerivAt_id' _).fun_neg.exp.const_add 1) (by positivity))).log (by positivity)
  rw [hder.deriv]
  simp only [Real.exp_add, Real.exp_sub, Real.exp_neg]
  field_simp
  ring

/-- The term sg/Lx in the logarithmic slope of the end conductance has the derivative sg·(1 − sg)·(Lx − eˣ)/Lx² with respect to x. -/
theorem deriv_of_first_term_of_log_slope (x Lx sg : ℝ) (hne : log (1 + exp x) ≠ 0) (hne1 : Lx ^ 2 ≠ 0)
    (eLx : Lx = log (1 + exp x)) (esg : sg = 1 / (1 + exp (-x))) :
    deriv (fun x ↦ 1 / (1 + exp (-x)) / log (1 + exp x)) x = sg * (1 - sg) * (Lx - exp x) / Lx ^ 2 := by
  subst esg eLx
  have hder : HasDerivAt (fun x ↦ 1 / (1 + exp (-x)) / log (1 + exp x)) _ x :=
    ((hasDerivAt_const _ 1).fun_div ((hasDerivAt_id' _).fun_neg.exp.const_add 1) (by positivity)).fun_div (((hasDerivAt_id' _).exp.const_add 1).log (by positivity)) hne
  rw [hder.deriv]
  simp only [Real.exp_add, Real.exp_sub, Real.exp_neg]
  field_simp
  ring

end GateFeedforwardAndChannelEndConductance
